import Mathlib

/-!
# Ion fluxes and cation depletion in a binary electrolyte

A dilute, neutral, isothermal binary electrolyte at rest carries a current density of magnitude J towards a plane cathode at x = 0, which deposits cations only. The ions obey the Nernst–Planck equations with the Einstein relation. Cations have charge zc·q, anions −za·q, where q is the elementary charge; Dc and Da are their constant diffusivities, Nc and Na their fluxes along +x. The cation number density c is initially c0, and g = ∂c/∂x. The field term is y = q·c·E/(k_B·T), with E the field along +x, and S = zc·Dc + za·Da. Damb is the ambipolar diffusivity, tcs and tas are the cation and anion transference numbers, and gb is the value of g at the cathode. L is the distance from cathode to anode in a finite gap, and Jst the threshold current density for depletion there.
-/

open Real

namespace IonFluxesAndCationDepletionIn

/-- With the field term y as given, the cation and anion fluxes together carry the current density −J along +x. -/
theorem ion_fluxes_carry_imposed_current (zc za Dc Da q g J S y Na Nc : ℝ) (hzc : 0 < zc) (hza : 0 < za) (hDc : 0 < Dc)
    (hDa : 0 < Da) (hq : 0 < q) (hg : 0 < g) (hJ : 0 < J) (eS : S = zc * Dc + za * Da)
    (ey : y = ((-J) / (q * zc) - (Da - Dc) * g) / S)
    (eNa : Na = (-(zc / za)) * Da * (g + za * y)) (eNc : Nc = (-Dc) * g + zc * Dc * y) :
    q * (zc * Nc - za * Na) = -J := by
  subst eNc eNa ey eS
  field_simp
  ring

/-- The cation flux is the sum of a diffusion term with the ambipolar diffusivity and a migration term proportional to the cation transference number. -/
theorem cation_flux_eq_ambipolar_diffusion_plus_migration (zc za Dc Da q g J S Damb y Nc tcs : ℝ) (hzc : 0 < zc) (hza : 0 < za) (hDc : 0 < Dc)
    (hDa : 0 < Da) (hq : 0 < q) (hg : 0 < g) (hJ : 0 < J) (eS : S = zc * Dc + za * Da)
    (eDamb : Damb = (zc + za) * Dc * Da / S) (ey : y = ((-J) / (q * zc) - (Da - Dc) * g) / S)
    (eNc : Nc = (-Dc) * g + zc * Dc * y) (etcs : tcs = zc * Dc / S) :
    Nc = (-Damb) * g - tcs * J / (zc * q) := by
  subst etcs eNc ey eDamb eS
  field_simp
  ring

/-- The anion flux is the sum of a diffusion term with the ambipolar diffusivity and a migration term proportional to the anion transference number. -/
theorem anion_flux_eq_ambipolar_diffusion_plus_migration (zc za Dc Da q g J S Damb y Na tas : ℝ) (hzc : 0 < zc) (hza : 0 < za) (hDc : 0 < Dc)
    (hDa : 0 < Da) (hq : 0 < q) (hg : 0 < g) (hJ : 0 < J) (eS : S = zc * Dc + za * Da)
    (eDamb : Damb = (zc + za) * Dc * Da / S) (ey : y = ((-J) / (q * zc) - (Da - Dc) * g) / S)
    (eNa : Na = (-(zc / za)) * Da * (g + za * y)) (etas : tas = za * Da / S) :
    Na = (-(zc / za)) * Damb * g + tas * J / (za * q) := by
  subst etas eNa ey eDamb eS
  field_simp
  ring

/-- The anion flux vanishes when the cation density gradient has its cathode value gb. -/
theorem anion_flux_zero_at_cathode_gradient (zc za Dc Da q J S Damb tas gb : ℝ) (hzc : 0 < zc) (hza : 0 < za) (hDc : 0 < Dc)
    (hDa : 0 < Da) (hq : 0 < q) (hJ : 0 < J) (eS : S = zc * Dc + za * Da)
    (eDamb : Damb = (zc + za) * Dc * Da / S) (etas : tas = za * Da / S)
    (egb : gb = tas * J / (zc * q * Damb)) :
    (-(zc / za)) * Da * (gb + za * (((-J) / (q * zc) - (Da - Dc) * gb) / (zc * Dc + za * Da))) = 0 := by
  subst egb etas eDamb eS
  field_simp
  ring

/-- When the cation density gradient is gb, the field term equals −gb/za. -/
theorem field_term_at_cathode_gradient (zc za Dc Da q J S Damb tas gb : ℝ) (hzc : 0 < zc) (hza : 0 < za) (hDc : 0 < Dc)
    (hDa : 0 < Da) (hq : 0 < q) (hJ : 0 < J) (eS : S = zc * Dc + za * Da)
    (eDamb : Damb = (zc + za) * Dc * Da / S) (etas : tas = za * Da / S)
    (egb : gb = tas * J / (zc * q * Damb)) :
    ((-J) / (q * zc) - (Da - Dc) * gb) / (zc * Dc + za * Da) = (-gb) / za := by
  subst egb etas eDamb eS
  field_simp
  ring

/-- The ratio of the ambipolar diffusivity to the anion transference number is (1 + zc/za)·Dc, which does not contain the anion diffusivity. -/
theorem ambipolar_diffusivity_div_anion_transference (zc za Dc Da S Damb tas : ℝ) (hzc : 0 < zc) (hza : 0 < za) (hDc : 0 < Dc) (hDa : 0 < Da)
    (eS : S = zc * Dc + za * Da) (eDamb : Damb = (zc + za) * Dc * Da / S)
    (etas : tas = za * Da / S) :
    Damb / tas = (1 + zc / za) * Dc := by
  subst etas eDamb eS
  field_simp
  ring

/-- At the threshold current density Jst, the cathode gradient times half the gap width equals the initial cation density c0. -/
theorem half_gap_density_drop_at_threshold_eq_initial_density (zc za Dc Da q c0 L S Damb tas Jst : ℝ) (hzc : 0 < zc) (hza : 0 < za) (hDc : 0 < Dc)
    (hDa : 0 < Da) (hq : 0 < q) (hc0 : 0 < c0) (hL : 0 < L) (eS : S = zc * Dc + za * Da)
    (eDamb : Damb = (zc + za) * Dc * Da / S) (etas : tas = za * Da / S)
    (eJst : Jst = 2 * zc * q * c0 * Damb / (tas * L)) :
    za * Da / (zc * Dc + za * Da) * Jst / (zc * q * ((zc + za) * Dc * Da / (zc * Dc + za * Da))) * L / 2 = c0 := by
  subst eJst etas eDamb eS
  field_simp

/-- The Sand time, which is the cathode depletion time in a half-space, equals π·L²/(16·Damb) times the square of Jst/J. -/
theorem sand_time_in_terms_of_threshold_current (zc za Dc Da q J c0 L S Damb tas Jst : ℝ) (hzc : 0 < zc) (hza : 0 < za) (hDc : 0 < Dc)
    (hDa : 0 < Da) (hq : 0 < q) (hJ : 0 < J) (hc0 : 0 < c0) (hL : 0 < L)
    (eS : S = zc * Dc + za * Da) (eDamb : Damb = (zc + za) * Dc * Da / S)
    (etas : tas = za * Da / S) (eJst : Jst = 2 * zc * q * c0 * Damb / (tas * L)) :
    π * Damb * (zc * q * c0 / (2 * J * tas)) ^ 2 = π * L ^ 2 / (16 * Damb) * (Jst / J) ^ 2 := by
  subst eJst etas eDamb eS
  field_simp
  ring

end IonFluxesAndCationDepletionIn
